import Mathlib

/-!
# Adatom density and flux at the edge of a growth mask

In selective growth of silicon, long parallel windows are separated by oxide mask stripes of width m. The gas supplies Fs adatoms per unit area and unit time, uniformly and constantly. On the mask, adatoms diffuse independently with a constant diffusion coefficient L²/tau and desorb at the rate 1/tau each, where tau is their mean lifetime against desorption and L is the diffusion length. They form no nuclei, and those that reach a mask edge enter the window and do not return. With x measured across the stripe from its centre, the steady-state adatom density per unit area is n(x) = Fs·tau·(1 − cosh(x/L)/cosh(m/(2L))).
-/

open Real

namespace AdatomDensityAndFluxAtThe

/-- At the mask edge x = m/2, the adatom density n lies below Fs·tau by exactly Fs·tau. The density given by the profile is therefore zero there. -/
theorem adatom_density_deficit_at_mask_edge (L m Fs tau : ℝ) (hL : 0 < L) (hm : 0 < m) (hFs : 0 < Fs) (htau : 0 < tau) :
    Fs * tau - Fs * tau * (1 - cosh (m / 2 / L) / cosh (m / (2 * L))) = Fs * tau := by
  field_simp
  ring

/-- For the density profile n(x), the diffusive flux −(L²/tau)·dn/dx at the mask edge x = m/2 equals Fs·L·tanh(m/(2L)). -/
theorem diffusive_flux_at_mask_edge (L m Fs tau : ℝ) (hL : 0 < L) (hm : 0 < m) (hFs : 0 < Fs) (htau : 0 < tau) :
    (-L ^ 2) / tau * deriv (fun x ↦ Fs * tau * (1 - cosh (x / L) / cosh (m / (2 * L)))) (m / 2) = Fs * L * tanh (m / (2 * L)) := by
  have hder : HasDerivAt (fun x ↦ Fs * tau * (1 - cosh (x / L) / cosh (m / (2 * L)))) _ (m / 2) :=
    ((((hasDerivAt_id' _).div_const L).cosh.div_const (cosh (m / (2 * L)))).const_sub 1).const_mul (Fs * tau)
  rw [hder.deriv]
  rw [Real.tanh_eq_sinh_div_cosh]
  field_simp

end AdatomDensityAndFluxAtThe
